import Mathlib

/-!
# Apparent barrier of oxygen insertion at a disordered Si-SiO₂ interface

Oxygen inserts into Si-Si bonds at an interface whose sites react independently and in parallel. A site with barrier x has the first-order rate ν exp(−b x), where b = 1/(k_B T) and the prefactor ν is the same for all sites and independent of temperature. The barriers follow a Gaussian with mean Em and standard deviation sg, both independent of temperature. The barriers that dominate the rate are taken to lie well above zero, so the Gaussian is used without a cut at zero barrier. The mean initial rate per site R then obeys ln(R/ν) = −b Em + b² sg²/2. The thermal energy k_B T is written tau, and b1 and b2 are two values of b. The apparent barrier is the negative derivative of ln R with respect to b, which equals tau² times its derivative with respect to tau.
-/

open Real

namespace ApparentBarrierOfOxygenInsertionAt

/-- The sum of the Gaussian exponent and the Boltzmann exponent −b x equals the exponent of a Gaussian of the same width sg centred at Em − b sg², plus the term −b Em + b² sg²/2, which does not depend on x. -/
theorem boltzmann_weighted_gaussian_exponent_complete_square (x Em sg b : ℝ) (hEm : 0 < Em) (hsg : 0 < sg) (hb : 0 < b) :
    (-(x - Em) ^ 2) / (2 * sg ^ 2) - b * x = (-(x - Em + b * sg ^ 2) ^ 2) / (2 * sg ^ 2) - b * Em + b ^ 2 * sg ^ 2 / 2 := by
  field_simp
  ring

/-- For ln(R/ν) = −Em/tau + sg²/(2 tau²), the apparent barrier at thermal energy tau is Em − sg²/tau. -/
theorem apparent_barrier_from_log_rate_derivative (Em sg tau : ℝ) (hEm : 0 < Em) (hsg : 0 < sg) (htau : 0 < tau) :
    tau ^ 2 * deriv (fun tau ↦ (-Em) / tau + sg ^ 2 / (2 * tau ^ 2)) tau = Em - sg ^ 2 / tau := by
  have hder : HasDerivAt (fun tau ↦ (-Em) / tau + sg ^ 2 / (2 * tau ^ 2)) _ tau :=
    ((hasDerivAt_const _ (-Em)).fun_div (hasDerivAt_id' _) (by positivity)).fun_add ((hasDerivAt_const _ (sg ^ 2)).fun_div (((hasDerivAt_id' _).fun_pow 2).const_mul 2) (by positivity))
  rw [hder.deriv]
  field_simp
  ring

/-- The negative secant slope of ln(R/ν) between two different inverse thermal energies b1 and b2 is Em − sg² (b1 + b2)/2. -/
theorem arrhenius_secant_barrier_between_two_temperatures (Em sg b1 b2 : ℝ) (hEm : 0 < Em) (hsg : 0 < sg) (hb1 : 0 < b1) (hb2 : 0 < b2)
    (hne : b2 - b1 ≠ 0) :
    (-((-b2) * Em + b2 ^ 2 * sg ^ 2 / 2 - ((-b1) * Em + b1 ^ 2 * sg ^ 2 / 2))) / (b2 - b1) = Em - sg ^ 2 * (b1 + b2) / 2 := by
  field_simp
  ring

end ApparentBarrierOfOxygenInsertionAt
